import Mathlib

/-!
# Schwarz iteration with Debye screening in an n-type semiconductor

An n-type semiconductor has fixed, fully ionised donors of density dens, Boltzmann electrons and no holes. The potential p is measured from the neutral state, and Vt = k_BT/q is the thermal voltage. Linearised, Poisson's equation has the Debye length L. It is solved by alternating Dirichlet solves on a left and a right half-space, in each of which the error e obeys ∇²e = e/L².

The coordinate x is normal to the interface and y runs along it. An error varying as cos(k·y), with wave number k, goes as exp(±kap·x), where kap = √(k² + 1/L²). The right subdomain is x > 0, and amp is the amplitude of its error at x = 0. The left subdomain is x < 0 without overlap, or x < a with an overlap of width a. Vt, dens, L, k, amp and a are taken positive.
-/

open Real

namespace SchwarzIterationWithDebyeScreeningIn

/-- The excess of the electron density over the donor density, dens·(exp(p/Vt) − 1), has the derivative dens/Vt with respect to the potential p at p = 0. -/
theorem excess_electron_density_slope_at_neutrality (Vt dens : ℝ) (hVt : 0 < Vt) (hdens : 0 < dens) :
    deriv (fun p ↦ dens * (exp (p / Vt) - 1)) 0 = dens / Vt := by
  have hder : HasDerivAt (fun p ↦ dens * (exp (p / Vt) - 1)) _ 0 :=
    (((hasDerivAt_id' _).div_const Vt).exp.sub_const 1).const_mul dens
  rw [hder.deriv]
  simp
  ring

/-- Without overlap, the slope of the left error profile amp·exp(kap·x) at x = 0 exceeds that of the right error profile amp·exp(−kap·x) by 2·kap·amp. -/
theorem error_slope_jump_without_overlap (k L amp kap : ℝ) (hk : 0 < k) (hL : 0 < L) (hamp : 0 < amp)
    (ekap : kap = √(k ^ 2 + 1 / L ^ 2)) :
    deriv (fun x ↦ amp * exp (√(k ^ 2 + 1 / L ^ 2) * x)) 0 - deriv (fun x ↦ amp * exp ((-√(k ^ 2 + 1 / L ^ 2)) * x)) 0 = 2 * kap * amp := by
  subst ekap
  have hder1 : HasDerivAt (fun x ↦ amp * exp (√(k ^ 2 + 1 / L ^ 2) * x)) _ 0 :=
    ((hasDerivAt_id' _).const_mul (√(k ^ 2 + 1 / L ^ 2))).exp.const_mul amp
  have hder2 : HasDerivAt (fun x ↦ amp * exp ((-√(k ^ 2 + 1 / L ^ 2)) * x)) _ 0 :=
    ((hasDerivAt_id' _).const_mul (-√(k ^ 2 + 1 / L ^ 2))).exp.const_mul amp
  rw [hder1.deriv, hder2.deriv]
  simp
  ring

/-- At x = a, the left error amp·exp(−kap·a)·exp(kap·(x − a))·cos(k·y) equals its Dirichlet value amp·exp(−kap·a)·cos(k·y), which is the right error there. -/
theorem left_error_matches_right_error_at_overlap_edge (y k L a amp : ℝ) (hk : 0 < k) (hL : 0 < L) (ha : 0 < a) (hamp : 0 < amp) :
    amp * exp ((-√(k ^ 2 + 1 / L ^ 2)) * a) * exp (√(k ^ 2 + 1 / L ^ 2) * (a - a)) * cos (k * y) = amp * exp ((-√(k ^ 2 + 1 / L ^ 2)) * a) * cos (k * y) := by
  norm_num

end SchwarzIterationWithDebyeScreeningIn
